import Mathlib

/-!
# Poles of a distributed RC line with driver resistance and load capacitance

A uniform, initially uncharged line with total resistance R and capacitance C, without inductance or leakage, is driven by a voltage step through a resistance Rd and ends on a capacitance CL. Here a = Rd/R, b = CL/C, and z is the distance from the driven end divided by the line length. With Laplace variable s, q² = sRC; the theorems take q real and positive.

The Laplace-transformed voltage, divided by its value at the load, has the profile U(z) = cosh(q(1 − z)) + bq sinh(q(1 − z)). Gq = (1 + abq²) cosh q + (a + b)q sinh q is the reciprocal of the source-to-load transfer function. Its zeros lie at s = −x²/(RC), for those x > 0 where the cosine of the phase φ(x) = x + arctan(ax) + arctan(bx) vanishes.
-/

open Real

namespace PolesOfADistributedRcLine

/-- The derivative of the voltage profile U with respect to the scaled position z is −q sinh(q(1 − z)) − bq² cosh(q(1 − z)). -/
theorem voltage_profile_derivative (b q z : ℝ) (hb : 0 < b) (hq : 0 < q) :
    deriv (fun z ↦ cosh (q * (1 - z)) + b * q * sinh (q * (1 - z))) z = (-q) * sinh (q * (1 - z)) - b * q ^ 2 * cosh (q * (1 - z)) := by
  have hder : HasDerivAt (fun z ↦ cosh (q * (1 - z)) + b * q * sinh (q * (1 - z))) _ z :=
    (((hasDerivAt_id' _).const_sub 1).const_mul q).cosh.fun_add ((((hasDerivAt_id' _).const_sub 1).const_mul q).sinh.const_mul (b * q))
  rw [hder.deriv]
  ring

/-- At the load end z = 1, the slope of the voltage profile is U′(1) = −bq². -/
theorem voltage_profile_slope_at_load (b q : ℝ) (hb : 0 < b) (hq : 0 < q) :
    deriv (fun z ↦ cosh (q * (1 - z)) + b * q * sinh (q * (1 - z))) 1 = (-b) * q ^ 2 := by
  have hder : HasDerivAt (fun z ↦ cosh (q * (1 - z)) + b * q * sinh (q * (1 - z))) _ 1 :=
    (((hasDerivAt_id' _).const_sub 1).const_mul q).cosh.fun_add ((((hasDerivAt_id' _).const_sub 1).const_mul q).sinh.const_mul (b * q))
  rw [hder.deriv]
  simp
  ring

/-- The combination U(0) − aU′(0) of the profile and its slope at the driven end equals Gq = (1 + abq²) cosh q + (a + b)q sinh q. -/
theorem driver_end_combination_eq_reciprocal_transfer_function (a b q Gq : ℝ) (ha : 0 < a) (hb : 0 < b) (hq : 0 < q)
    (eGq : Gq = (1 + a * b * q ^ 2) * cosh q + (a + b) * q * sinh q) :
    cosh (q * (1 - 0)) + b * q * sinh (q * (1 - 0)) - a * deriv (fun z ↦ cosh (q * (1 - z)) + b * q * sinh (q * (1 - z))) 0 = Gq := by
  subst eGq
  have hder : HasDerivAt (fun z ↦ cosh (q * (1 - z)) + b * q * sinh (q * (1 - z))) _ 0 :=
    (((hasDerivAt_id' _).const_sub 1).const_mul q).cosh.fun_add ((((hasDerivAt_id' _).const_sub 1).const_mul q).sinh.const_mul (b * q))
  rw [hder.deriv]
  ring

/-- For real q > 0, the reciprocal transfer function Gq factors as abq² cosh q times 1 + 1/(abq²) + (a + b) tanh q/(abq). -/
theorem reciprocal_transfer_function_factored (a b q Gq : ℝ) (ha : 0 < a) (hb : 0 < b) (hq : 0 < q)
    (eGq : Gq = (1 + a * b * q ^ 2) * cosh q + (a + b) * q * sinh q) :
    Gq = a * b * q ^ 2 * cosh q * (1 + 1 / (a * b * q ^ 2) + (a + b) * tanh q / (a * b * q)) := by
  subst eGq
  simp only [Real.sinh_eq, Real.cosh_eq, Real.tanh_eq_sinh_div_cosh]
  field_simp
  ring

/-- The derivative of the phase φ(x) = x + arctan(ax) + arctan(bx) with respect to x is 1 + a/(1 + a²x²) + b/(1 + b²x²). -/
theorem pole_equation_phase_derivative (a b x : ℝ) (ha : 0 < a) (hb : 0 < b) (hx : 0 < x) :
    deriv (fun x ↦ x + arctan (a * x) + arctan (b * x)) x = 1 + a / (1 + a ^ 2 * x ^ 2) + b / (1 + b ^ 2 * x ^ 2) := by
  have hder : HasDerivAt (fun x ↦ x + arctan (a * x) + arctan (b * x)) _ x :=
    ((hasDerivAt_id' _).fun_add ((hasDerivAt_id' _).const_mul a).arctan).fun_add ((hasDerivAt_id' _).const_mul b).arctan
  rw [hder.deriv]
  ring

end PolesOfADistributedRcLine
